import Mathlib

/-!
# Loss sensitivity of cluster anion growth with reversible addition

Carbon cluster anions in a uniform, steady acetylene plasma grow independently from seeds of size 1, injected at rate J₁. Each cluster gains a unit at rate a, is lost at rate w and, from size 2 upward, sheds a unit at rate d. These rates are constant and independent of size. A particle is born when a cluster first reaches size M + 1; J is the birth rate. The theorems use t = w/a, u = d/a and M, the net number of additions, treated as a positive real number. To first order in d,

−ln(J/J₁) = M ln(1 + t) + (M − 1) ε, with ε = u t/(1 + t)².

This expression is taken as given; its first term describes irreversible growth. The sensitivity to loss, −∂ ln J/∂ ln w at fixed J₁, a, d and M, is t times its t-derivative.
-/

open Real

namespace LossSensitivityOfClusterAnionGrowth

/-- For positive t, u and M, t times the t-derivative of the first-order expression for −ln(J/J₁) equals the irreversible sensitivity M t/(1 + t) plus the removal term (M − 1) u t (1 − t)/(1 + t)³. -/
theorem loss_sensitivity_with_first_order_removal (t u M : ℝ) (ht : 0 < t) (hu : 0 < u) (hM : 0 < M) :
    t * deriv (fun t ↦ M * log (1 + t) + (M - 1) * u * t / (1 + t) ^ 2) t = M * t / (1 + t) + (M - 1) * u * t * (1 - t) / (1 + t) ^ 3 := by
  have hder : HasDerivAt (fun t ↦ M * log (1 + t) + (M - 1) * u * t / (1 + t) ^ 2) _ t :=
    ((((hasDerivAt_id' _).const_add 1).log (by positivity)).const_mul M).fun_add (((hasDerivAt_id' _).const_mul ((M - 1) * u)).fun_div (((hasDerivAt_id' _).const_add 1).fun_pow 2) (by positivity))
  rw [hder.deriv]
  field_simp
  ring

/-- For a positive ratio t of loss rate to addition rate, 1/4 minus the factor t/(1 + t)² = ε/u of the removal correction equals (1 − t)²/(4 (1 + t)²). -/
theorem removal_correction_factor_gap_to_one_quarter (t : ℝ) (ht : 0 < t) :
    1 / 4 - t / (1 + t) ^ 2 = (1 - t) ^ 2 / (4 * (1 + t) ^ 2) := by
  field_simp
  ring

end LossSensitivityOfClusterAnionGrowth
